# A triangular decoupling with distinct diagonal energies is fixed by their order

The wave operator is modelled here as a matrix \(L\) in an ordered basis of \(n\) states, with the reference first and higher excitations later. No exponential form is imposed. A coupled-cluster operator \(e^T\), with \(T\) a pure excitation operator, has ones on the diagonal and zeros above it in such a basis, and only this shape is kept. The Hamiltonian \(H\) is any complex \(n\times n\) matrix, Hermitian or not. States are labelled by `Fin n`, so counting starts at 0.

```lean
import Mathlib

open Matrix

namespace CompleteDecoupling

noncomputable section

variable {n : ℕ}
```

## Wave operators and dressed Hamiltonians

In this text, intermediate normalisation stands for the whole shape \(L_{ii}=1\) and \(L_{ij}=0\) for \(i<j\). The usual single-reference condition is weaker and only sets the reference component \(L_{00}\) to one.

```lean
/-- A wave operator in intermediate normalisation: ones on the diagonal and zeros above it. -/
def IsUnitLower (L : Matrix (Fin n) (Fin n) ℂ) : Prop :=
  (∀ i, L i i = 1) ∧ ∀ i j, i < j → L i j = 0
```

Complete decoupling asks that every element below the diagonal vanish. From three states upwards this is stronger than the untruncated single-reference coupled-cluster equations, which only clear the reference column below its first entry.

```lean
/-- Complete decoupling: all matrix elements below the diagonal vanish. -/
def IsUpper (U : Matrix (Fin n) (Fin n) ℂ) : Prop :=
  ∀ i j, j < i → U i j = 0
```

The dressed Hamiltonian is \(U=L^{-1}HL\).

```lean
/-- The similarity-transformed Hamiltonian `L⁻¹ H L`. -/
def dressed (H L : Matrix (Fin n) (Fin n) ℂ) : Matrix (Fin n) (Fin n) ℂ :=
  L⁻¹ * H * L
```

The determinant of a triangular matrix is the product of its diagonal entries, so \(\det L=1\). In Lean, lower triangularity is `BlockTriangular` with the order reversed.

```lean
/-- A wave operator in intermediate normalisation has determinant one. -/
theorem det_eq_one {L : Matrix (Fin n) (Fin n) ℂ} (hL : IsUnitLower L) : L.det = 1 := by
  have h : L.BlockTriangular OrderDual.toDual := by
    intro i j hij
    exact hL.2 i j (OrderDual.toDual_lt_toDual.mp hij)
  rw [Matrix.det_of_isLowerTriangular L h]
  exact Finset.prod_eq_one fun i _ => hL.1 i
```

Hence \(L\) is invertible and \(LL^{-1}=1\).

```lean
/-- A wave operator in intermediate normalisation times its inverse is the identity. -/
theorem mul_inv_self {L : Matrix (Fin n) (Fin n) ℂ} (hL : IsUnitLower L) : L * L⁻¹ = 1 :=
  Matrix.mul_nonsing_inv L (by rw [det_eq_one hL]; exact isUnit_one)
```

Multiplying \(U=L^{-1}HL\) by \(L\) from the left gives the Bloch form \(LU=HL\).

```lean
/-- The Bloch form of the decoupling: `L (L⁻¹ H L) = H L`. -/
theorem bloch_equation (H : Matrix (Fin n) (Fin n) ℂ) {L : Matrix (Fin n) (Fin n) ℂ}
    (hL : IsUnitLower L) : L * dressed H L = H * L := by
  calc L * dressed H L = (L * L⁻¹) * (H * L) := by simp only [dressed, mul_assoc]
    _ = H * L := by rw [mul_inv_self hL, one_mul]
```

## Comparing two decouplings

Let \(M\) be a second wave operator, and put \(X=M^{-1}L\), so that \(MX=L\). For \(i\le j\), the zeros of \(M\) above its diagonal leave

\[
L_{ij}=X_{ij}+\sum_{k<i}M_{ik}X_{kj}.
\]

Work down the rows. For \(k<i\le j\), the earlier rows give \(X_{kj}=L_{kj}=0\), hence \(X_{ij}=L_{ij}\). On and above the diagonal \(X\) therefore agrees with \(L\), and it is unit lower triangular too. The strong induction in `key` is this forward substitution.

```lean
/-- The operator `M⁻¹ L` connecting two wave operators in intermediate normalisation
is again of this form. -/
theorem transition_isUnitLower {L M : Matrix (Fin n) (Fin n) ℂ}
    (hL : IsUnitLower L) (hM : IsUnitLower M) : IsUnitLower (M⁻¹ * L) := by
  have hX : M * (M⁻¹ * L) = L := by rw [← mul_assoc, mul_inv_self hM, one_mul]
  generalize M⁻¹ * L = X at hX ⊢
  -- forward substitution: on and above the diagonal X agrees with L
  have key : ∀ (m : ℕ) (i j : Fin n), i.val = m → i ≤ j → X i j = L i j := by
    intro m
    induction m using Nat.strong_induction_on with
    | _ m ih =>
      intro i j hi hij
      have hs : ∑ k, M i k * X k j = M i i * X i j := by
        apply Finset.sum_eq_single i
        · intro k _ hk
          rcases lt_or_gt_of_ne hk with hk | hk
          · have hkm : k.val < m := by
              have : k.val < i.val := hk
              omega
            have hkj : k < j := lt_of_lt_of_le hk hij
            rw [ih k.val hkm k j rfl hkj.le, hL.2 k j hkj, mul_zero]
          · rw [hM.2 i k hk, zero_mul]
        · intro h
          exact absurd (Finset.mem_univ _) h
      have h := congrFun (congrFun hX i) j
      rw [Matrix.mul_apply, hs, hM.1 i, one_mul] at h
      exact h
  exact ⟨fun i => (key _ i i rfl le_rfl).trans (hL.1 i),
    fun i j hij => (key _ i j rfl hij.le).trans (hL.2 i j hij)⟩
```

Now let \(U\) and \(V\) be upper triangular with \(U_{ii}=V_{ii}\) for every \(i\), let these diagonal entries be pairwise distinct, and suppose \(VX=XU\). Take \(j<i\), with the columns left of \(j\) already cleared below the diagonal, and column \(j\) cleared below row \(i\). Then

\[
(VX)_{ij}=\sum_{k\ge i}V_{ik}X_{kj}=V_{ii}X_{ij},\qquad
(XU)_{ij}=\sum_{k\le j}X_{ik}U_{kj}=X_{ij}U_{jj}.
\]

Equating the two gives \((U_{ii}-U_{jj})X_{ij}=0\). The energy difference is nonzero, so \(X_{ij}=0\), and finally \(X=1\). The two nested inductions run through the columns from the left and the rows from the bottom.

```lean
/-- A unit lower triangular operator that intertwines two upper triangular Hamiltonians with the
same pairwise distinct diagonal entries, in the same order, is the identity. -/
theorem intertwiner_eq_one {X U V : Matrix (Fin n) (Fin n) ℂ} (hX : IsUnitLower X)
    (hU : IsUpper U) (hV : IsUpper V) (hd : ∀ i, U i i = V i i)
    (hinj : Function.Injective fun i => U i i) (hint : V * X = X * U) : X = 1 := by
  have key : ∀ (m : ℕ) (j : Fin n), j.val = m → ∀ i, j < i → X i j = 0 := by
    intro m
    -- columns from left to right
    induction m using Nat.strong_induction_on with
    | _ m ihc =>
      intro j hj
      have rows : ∀ (r : ℕ) (i : Fin n), n - i.val = r → j < i → X i j = 0 := by
        intro r
        -- rows from bottom to top
        induction r using Nat.strong_induction_on with
        | _ r ihr =>
          intro i hi hji
          have h1 : ∑ k, V i k * X k j = V i i * X i j := by
            apply Finset.sum_eq_single i
            · intro k _ hk
              rcases lt_or_gt_of_ne hk with hk | hk
              · rw [hV i k hk, zero_mul]
              · have hlt : n - k.val < r := by
                  have h3 : i.val < k.val := hk
                  have h4 := k.isLt
                  omega
                rw [ihr _ hlt k rfl (lt_trans hji hk), mul_zero]
            · intro h
              exact absurd (Finset.mem_univ _) h
          have h2 : ∑ k, X i k * U k j = X i j * U j j := by
            apply Finset.sum_eq_single j
            · intro k _ hk
              rcases lt_or_gt_of_ne hk with hk | hk
              · have hlt : k.val < m := by
                  have h3 : k.val < j.val := hk
                  omega
                rw [ihc _ hlt k rfl i (lt_trans hk hji), zero_mul]
              · rw [hU k j hk, mul_zero]
            · intro h
              exact absurd (Finset.mem_univ _) h
          have h := congrFun (congrFun hint i) j
          rw [Matrix.mul_apply, Matrix.mul_apply, h1, h2, ← hd i] at h
          -- the energy difference multiplies the remaining amplitude
          have hz : (U i i - U j j) * X i j = 0 := by linear_combination h
          have hne : U i i - U j j ≠ 0 := sub_ne_zero.mpr fun e => hji.ne' (hinj e)
          exact (mul_eq_zero.mp hz).resolve_left hne
      exact fun i hji => rows _ i rfl hji
  ext i j
  rcases lt_trichotomy i j with h | h | h
  · rw [hX.2 i j h, Matrix.one_apply_ne h.ne]
  · subst h
    rw [hX.1 i, Matrix.one_apply_eq]
  · rw [key _ j rfl i h, Matrix.one_apply_ne h.ne']
```

For \(U=L^{-1}HL\) and \(V=M^{-1}HM\), the intertwining relation holds:

\[
VX=M^{-1}HMM^{-1}L=M^{-1}HL=M^{-1}LU=XU.
\]

Thus \(X=1\) and \(L=MX=M\). In the theorem, `hU` and `hV` state the two decouplings, `hd` says that the diagonals agree position by position, and `hinj` says that their entries are pairwise distinct, which physically is a spectrum without degeneracy. That a decoupling exists is assumed. For \(n=1\) the only wave operator is the number 1, and the statement is immediate.

In a finite basis with nondegenerate energies, two exact solutions of the full triangular decoupling problem with the same ordered energies therefore have the same amplitudes.

```lean
/-- Uniqueness of complete decoupling: two wave operators in intermediate normalisation that
bring `H` to upper triangular form with the same pairwise distinct diagonal entries, in the
same order, are equal. -/
theorem decoupling_unique {H L M : Matrix (Fin n) (Fin n) ℂ}
    (hL : IsUnitLower L) (hM : IsUnitLower M)
    (hU : IsUpper (dressed H L)) (hV : IsUpper (dressed H M))
    (hd : ∀ i, dressed H L i i = dressed H M i i)
    (hinj : Function.Injective fun i => dressed H L i i) : L = M := by
  have hint : dressed H M * (M⁻¹ * L) = (M⁻¹ * L) * dressed H L := by
    calc dressed H M * (M⁻¹ * L) = M⁻¹ * H * (M * M⁻¹) * L := by
          simp only [dressed, mul_assoc]
      _ = M⁻¹ * (H * L) := by rw [mul_inv_self hM, mul_one, mul_assoc]
      _ = (M⁻¹ * L) * dressed H L := by rw [← bloch_equation H hL, mul_assoc]
  have hone := intertwiner_eq_one (transition_isUnitLower hL hM) hU hV hd hinj hint
  calc L = M * (M⁻¹ * L) := by rw [← mul_assoc, mul_inv_self hM, one_mul]
    _ = M := by rw [hone, mul_one]
```

## Energies on the diagonal

The Bloch form gives \(L(E-U)=(E-H)L\) for any complex \(E\). Taking determinants, with \(\det L=1\) and \(U\) upper triangular,

\[
\det(E-H)=\det(E-U)=\prod_i(E-U_{ii}),
\]

so the diagonal of \(U\) lists the eigenvalues of \(H\) with multiplicity.

```lean
/-- After complete decoupling the secular determinant of `H` factorises over the diagonal
entries of the dressed Hamiltonian. -/
theorem secular_determinant {H L : Matrix (Fin n) (Fin n) ℂ} (hL : IsUnitLower L)
    (hU : IsUpper (dressed H L)) (E : ℂ) :
    (E • (1 : Matrix (Fin n) (Fin n) ℂ) - H).det = ∏ i, (E - dressed H L i i) := by
  have e : L * (E • (1 : Matrix (Fin n) (Fin n) ℂ) - dressed H L)
      = (E • (1 : Matrix (Fin n) (Fin n) ℂ) - H) * L := by
    rw [mul_sub, sub_mul, bloch_equation H hL, Matrix.mul_smul, Matrix.smul_mul,
      mul_one, one_mul]
  have hdet := congrArg Matrix.det e
  rw [Matrix.det_mul, Matrix.det_mul, det_eq_one hL, one_mul, mul_one] at hdet
  have ht : (E • (1 : Matrix (Fin n) (Fin n) ℂ) - dressed H L).BlockTriangular id := by
    intro i j hij
    have hji : j < i := hij
    simp [hU i j hji, Matrix.one_apply_ne hji.ne']
  rw [← hdet, Matrix.det_of_isUpperTriangular ht]
  simp
```

When there is at least one state, column 0 of \(HL=LU\) reads

\[
\sum_k H_{ik}L_{k0}=\sum_k L_{ik}U_{k0}=U_{00}L_{i0}.
\]

This column is a nonzero eigenvector, since \(L_{00}=1\).

```lean
/-- The first column of a decoupling wave operator satisfies the eigenvalue equation of `H`, with
the first diagonal entry of the dressed Hamiltonian as its energy. -/
theorem reference_eigenvector {H L : Matrix (Fin (n + 1)) (Fin (n + 1)) ℂ}
    (hL : IsUnitLower L) (hU : IsUpper (dressed H L)) :
    H *ᵥ (fun i => L i 0) = dressed H L 0 0 • (fun i => L i 0) := by
  ext i
  have h := congrFun (congrFun (bloch_equation H hL) i) 0
  have hs : ∑ k, L i k * dressed H L k 0 = L i 0 * dressed H L 0 0 := by
    apply Finset.sum_eq_single 0
    · intro k _ hk
      rw [hU k 0 (Fin.pos_iff_ne_zero.mpr hk), mul_zero]
    · intro h
      exact absurd (Finset.mem_univ _) h
  rw [Matrix.mul_apply, Matrix.mul_apply, hs] at h
  change ∑ k, H i k * L k 0 = dressed H L 0 0 * L i 0
  rw [← h, mul_comm]
```

## Two levels, and degeneracy

Take

\[
H=\begin{pmatrix}1&1\\0&2\end{pmatrix},\quad
L=\begin{pmatrix}1&0\\t&1\end{pmatrix},\quad
L^{-1}HL=\begin{pmatrix}1+t&1\\t(1-t)&2-t\end{pmatrix}.
\]

This \(H\) is not Hermitian, though its eigenvalues 1 and 2 are real. Decoupling requires \(t=0\) or \(t=1\). The diagonals are then \((1,2)\) and \((2,1)\): the same energies in opposite order, with different wave operators. Agreement of the spectra as sets is thus too weak a condition for uniqueness.

```lean
/-- A non-Hermitian two-level Hamiltonian with two different decoupling wave operators, whose
dressed Hamiltonians carry the diagonal entries 1 and 2 in opposite order. -/
theorem order_matters :
    IsUnitLower (1 : Matrix (Fin 2) (Fin 2) ℂ) ∧
    IsUnitLower (!![1, 0; 1, 1] : Matrix (Fin 2) (Fin 2) ℂ) ∧
    dressed !![1, 1; 0, 2] (1 : Matrix (Fin 2) (Fin 2) ℂ) = !![1, 1; 0, 2] ∧
    dressed !![1, 1; 0, 2] (!![1, 0; 1, 1] : Matrix (Fin 2) (Fin 2) ℂ) = !![2, 1; 0, 1] := by
  have hinv : (!![1, 0; 1, 1] : Matrix (Fin 2) (Fin 2) ℂ)⁻¹ = !![1, 0; -1, 1] := by
    apply Matrix.inv_eq_right_inv
    ext i j
    fin_cases i <;> fin_cases j <;> norm_num [Matrix.mul_apply, Fin.sum_univ_succ]
  refine ⟨⟨fun i => Matrix.one_apply_eq i, fun i j h => Matrix.one_apply_ne h.ne⟩, ?_, ?_, ?_⟩
  · simp [IsUnitLower, Fin.forall_fin_two]
  · simp [dressed]
  · unfold dressed
    rw [hinv]
    ext i j
    fin_cases i <;> fin_cases j <;> norm_num [Matrix.mul_apply, Fin.sum_univ_succ]
```

At full degeneracy, \(H=c\,1\), one finds \(L^{-1}HL=c\,L^{-1}L=c\,1\) for every wave operator. From two states upwards there are many of these, all with the same dressed diagonal, and uniqueness fails.

```lean
/-- For a fully degenerate Hamiltonian `c • 1`, every wave operator in intermediate
normalisation gives the same dressed Hamiltonian `c • 1`. -/
theorem degenerate_not_unique (c : ℂ) {L : Matrix (Fin n) (Fin n) ℂ} (hL : IsUnitLower L) :
    dressed (c • (1 : Matrix (Fin n) (Fin n) ℂ)) L = c • (1 : Matrix (Fin n) (Fin n) ℂ) := by
  have h : L⁻¹ * L = 1 := mul_eq_one_comm.mp (mul_inv_self hL)
  rw [dressed, Matrix.mul_smul, mul_one, Matrix.smul_mul, h]

end

end CompleteDecoupling
```

```lean
#print axioms CompleteDecoupling.decoupling_unique
#print axioms CompleteDecoupling.reference_eigenvector
#print axioms CompleteDecoupling.order_matters
#print axioms CompleteDecoupling.degenerate_not_unique
```

```
'CompleteDecoupling.decoupling_unique' depends on axioms: [propext, Classical.choice, Quot.sound]
'CompleteDecoupling.reference_eigenvector' depends on axioms: [propext, Classical.choice, Quot.sound]
'CompleteDecoupling.order_matters' depends on axioms: [propext, Classical.choice, Quot.sound]
'CompleteDecoupling.degenerate_not_unique' depends on axioms: [propext, Classical.choice, Quot.sound]
```
